import Mathlib

/-!
# Bloch equations for a rotational transition driven by a detuned microwave pulse

A field ℰ cos ωt of constant amplitude drives the J = 1 ← 0 transition (angular frequency ω₀, transition dipole μ₀₁) of independent rigid linear rotors, treated as two-level systems in the rotating-wave approximation without relaxation. Initially there is no coherence, and the lower-minus-upper population difference per volume is ΔN₀.

Here tau is the time since the pulse began, dl = ω − ω₀ the detuning, and Om = μ₀₁ℰ/ħ the Rabi frequency; all three are assumed positive. Omp = √(Om² + dl²) is the generalised Rabi frequency. B1 and B2 are the polarisation components in phase and in quadrature with the drive, in units of μ₀₁ΔN₀. B3 is the population difference in units of ΔN₀. The theorems verify that the expressions

B1 = −Om·dl·(1 − cos(Omp·tau))/Omp²,
B2 = Om·sin(Omp·tau)/Omp,
B3 = 1 − Om²·(1 − cos(Omp·tau))/Omp²

satisfy the three Bloch equations.
-/

open Real

namespace BlochEquationsForARotationalTransition

/-- The derivative of the in-phase component B1 with respect to the time tau equals −dl·B2, minus the detuning times the quadrature component. -/
theorem in_phase_component_satisfies_bloch_equation (tau dl Om Omp B2 : ℝ) (htau : 0 < tau) (hdl : 0 < dl) (hOm : 0 < Om)
    (eOmp : Omp = √(Om ^ 2 + dl ^ 2)) (eB2 : B2 = Om * sin (Omp * tau) / Omp) :
    deriv (fun tau ↦ (-Om) * dl * (1 - cos (√(Om ^ 2 + dl ^ 2) * tau)) / (√(Om ^ 2 + dl ^ 2)) ^ 2) tau = (-dl) * B2 := by
  subst eB2 eOmp
  have hder : HasDerivAt (fun tau ↦ (-Om) * dl * (1 - cos (√(Om ^ 2 + dl ^ 2) * tau)) / (√(Om ^ 2 + dl ^ 2)) ^ 2) _ tau :=
    ((((hasDerivAt_id' _).const_mul (√(Om ^ 2 + dl ^ 2))).cos.const_sub 1).const_mul ((-Om) * dl)).div_const ((√(Om ^ 2 + dl ^ 2)) ^ 2)
  rw [hder.deriv]
  field_simp

/-- The derivative of the quadrature component B2 with respect to the time tau equals dl·B1 + Om·B3, the detuning times the in-phase component plus the Rabi frequency times the population difference. -/
theorem quadrature_component_satisfies_bloch_equation (tau dl Om Omp B1 B3 : ℝ) (htau : 0 < tau) (hdl : 0 < dl) (hOm : 0 < Om)
    (eOmp : Omp = √(Om ^ 2 + dl ^ 2))
    (eB1 : B1 = (-Om) * dl * (1 - cos (Omp * tau)) / Omp ^ 2)
    (eB3 : B3 = 1 - Om ^ 2 * (1 - cos (Omp * tau)) / Omp ^ 2) :
    deriv (fun tau ↦ Om * sin (√(Om ^ 2 + dl ^ 2) * tau) / √(Om ^ 2 + dl ^ 2)) tau = dl * B1 + Om * B3 := by
  subst eB3 eB1 eOmp
  have hder : HasDerivAt (fun tau ↦ Om * sin (√(Om ^ 2 + dl ^ 2) * tau) / √(Om ^ 2 + dl ^ 2)) _ tau :=
    (((hasDerivAt_id' _).const_mul (√(Om ^ 2 + dl ^ 2))).sin.const_mul Om).div_const (√(Om ^ 2 + dl ^ 2))
  rw [hder.deriv]
  field_simp
  rw [Real.sq_sqrt (by positivity)]
  ring

/-- The derivative of the population difference B3 with respect to the time tau equals −Om·B2, minus the Rabi frequency times the quadrature component. -/
theorem population_difference_satisfies_bloch_equation (tau dl Om Omp B2 : ℝ) (htau : 0 < tau) (hdl : 0 < dl) (hOm : 0 < Om)
    (eOmp : Omp = √(Om ^ 2 + dl ^ 2)) (eB2 : B2 = Om * sin (Omp * tau) / Omp) :
    deriv (fun tau ↦ 1 - Om ^ 2 * (1 - cos (√(Om ^ 2 + dl ^ 2) * tau)) / (√(Om ^ 2 + dl ^ 2)) ^ 2) tau = (-Om) * B2 := by
  subst eB2 eOmp
  have hder : HasDerivAt (fun tau ↦ 1 - Om ^ 2 * (1 - cos (√(Om ^ 2 + dl ^ 2) * tau)) / (√(Om ^ 2 + dl ^ 2)) ^ 2) _ tau :=
    (((((hasDerivAt_id' _).const_mul (√(Om ^ 2 + dl ^ 2))).cos.const_sub 1).const_mul (Om ^ 2)).div_const ((√(Om ^ 2 + dl ^ 2)) ^ 2)).const_sub 1
  rw [hder.deriv]
  field_simp

end BlochEquationsForARotationalTransition
